import Mathlib

/-!
# Steps toward bounds on the half-swing delay of RC nets

A unit voltage step drives a net of resistors and grounded capacitors that start empty. The load voltage rises like the distribution function of a random time T, whose mean is the Elmore delay T_D and whose standard deviation is sg. The load reaches half of its final voltage at the half-swing delay, and a is T_D minus this delay.

For an unbranched net, the transfer function H(s) is the product of 1/(1 + s·tk) over the time constants tk. At angular frequency w, exp(−i·w·T_D)·H(−i·w) = A·exp(−i·ψ), where A is the modulus and ψ is the sum of w·tk − arctan(w·tk) over the time constants.

For a branched net, the voltage ratio across a resistor has poles −p and zeros −z. Its negative logarithm is a sum of integrals over y, each from a p to the next z or, for the last, to infinity. Here s is the Laplace variable, taken positive.
-/

open Real

namespace StepsTowardBoundsOnTheHalf

/-- The term w·tk − arctan(w·tk), which one time constant contributes to ψ, has the derivative w²·tk³/(1 + w²·tk²) with respect to the angular frequency w. -/
theorem deriv_centered_phase_term_wrt_frequency (w tk : ℝ) (hw : 0 < w) (htk : 0 < tk) :
    deriv (fun w ↦ w * tk - arctan (w * tk)) w = w ^ 2 * tk ^ 3 / (1 + w ^ 2 * tk ^ 2) := by
  have hder : HasDerivAt (fun w ↦ w * tk - arctan (w * tk)) _ w :=
    ((hasDerivAt_id' _).mul_const tk).fun_sub ((hasDerivAt_id' _).mul_const tk).arctan
  rw [hder.deriv]
  field_simp
  ring

/-- With the shift b = sg²/a, the expression (sg² + b²)/(a + b)², which bounds the probability that T lies at least a below its mean, equals sg²/(sg² + a²). -/
theorem markov_bound_at_chosen_shift (a sg : ℝ) (ha : 0 < a) (hsg : 0 < sg) :
    (sg ^ 2 + (sg ^ 2 / a) ^ 2) / (a + sg ^ 2 / a) ^ 2 = sg ^ 2 / (sg ^ 2 + a ^ 2) := by
  field_simp
  ring

/-- The derivative of −ln(1 + s/y) with respect to y is s/(y·(y + s)), the integrand in the negative logarithm of the voltage ratio. -/
theorem deriv_neg_log_wrt_y_eq_voltage_ratio_integrand (s y : ℝ) (hs : 0 < s) (hy : 0 < y) :
    deriv (fun y ↦ -log (1 + s / y)) y = s / (y * (y + s)) := by
  have hder : HasDerivAt (fun y ↦ -log (1 + s / y)) _ y :=
    ((((hasDerivAt_const _ s).fun_div (hasDerivAt_id' _) (by positivity)).const_add 1).log (by positivity)).fun_neg
  rw [hder.deriv]
  field_simp
  ring

end StepsTowardBoundsOnTheHalf
